import Mathlib

/-!
# Residual strain of an epitaxial layer with dilute arrays of misfit dislocations

An epitaxial layer (thickness hs, misfit fs) on a thick substrate relaxes through two orthogonal dislocation arrays with densities r1, r2. Elasticity is linear and isotropic (shear modulus Gs, Poisson's ratio nus, biaxial modulus Ms), and the surface is traction-free. The Burgers vector has length bs, angle bet to the line, and in-plane edge component bp = bs·cl, with direction cosine cl. Each dislocation has the isolated-line energy per length Gl = Gs·bs²(1−nus·cos²bet)·ln(al·hs/bs)/(4π(1−nus)), with inner cutoff radius bs/al. The mean elastic strains ea, eb and stresses sa, sb act across arrays 1 and 2, positive in the misfit's sense; Uel is their energy per area. Threading arms feel the forces sa·bp·hs−Gl and sb·bp·hs−Gl. These vanish at density rstar and strain estar = Ls·ln(al·hs/bs)/hs, which defines the length Ls. The reduced thickness is t = al·hs/bs.
-/

open Real

namespace ResidualStrainOfAnEpitaxialLayer

/-- The mean stresses sa = 2Gs(ea + nus·eb)/(1 − nus) and sb = 2Gs(eb + nus·ea)/(1 − nus) satisfy the plane-stress Hooke's law for the strain ea, with Young's modulus 2Gs(1 + nus). -/
theorem mean_stresses_satisfy_hooke_law (Gs fs r1 r2 bp nus ea eb sa sb : ℝ) (hGs : 0 < Gs) (hfs : 0 < fs) (hr1 : 0 < r1)
    (hr2 : 0 < r2) (hbp : 0 < bp) (hnus : 0 < nus) (hne : 1 - nus ≠ 0)
    (eea : ea = fs - bp * r1) (eeb : eb = fs - bp * r2)
    (esa : sa = 2 * Gs / (1 - nus) * (ea + nus * eb))
    (esb : sb = 2 * Gs / (1 - nus) * (eb + nus * ea)) :
    (sa - nus * sb) / (2 * Gs * (1 + nus)) = ea := by
  subst esb esa eeb eea
  field_simp
  ring

/-- The thickness times the mean-field energy density (sa·ea + sb·eb)/2 equals the elastic energy per unit area, Uel = Gs·hs·(ea² + eb² + 2·nus·ea·eb)/(1 − nus). -/
theorem elastic_energy_per_area_from_stresses (Gs hs fs r1 r2 bp nus ea eb Uel sa sb : ℝ) (hGs : 0 < Gs) (hhs : 0 < hs) (hfs : 0 < fs)
    (hr1 : 0 < r1) (hr2 : 0 < r2) (hbp : 0 < bp) (hnus : 0 < nus) (hne : 1 - nus ≠ 0)
    (eea : ea = fs - bp * r1) (eeb : eb = fs - bp * r2)
    (eUel : Uel = Gs * hs / (1 - nus) * (ea ^ 2 + eb ^ 2 + 2 * nus * ea * eb))
    (esa : sa = 2 * Gs / (1 - nus) * (ea + nus * eb))
    (esb : sb = 2 * Gs / (1 - nus) * (eb + nus * ea)) :
    hs * (sa * ea + sb * eb) / 2 = Uel := by
  subst esb esa eUel eeb eea
  ring

/-- The difference of the two mean stresses is twice the shear modulus times the difference of the two mean elastic strains. -/
theorem stress_difference_proportional_to_strain_difference (Gs fs r1 r2 bp nus ea eb sa sb : ℝ) (hGs : 0 < Gs) (hfs : 0 < fs) (hr1 : 0 < r1)
    (hr2 : 0 < r2) (hbp : 0 < bp) (hnus : 0 < nus) (hne : 1 - nus ≠ 0)
    (eea : ea = fs - bp * r1) (eeb : eb = fs - bp * r2)
    (esa : sa = 2 * Gs / (1 - nus) * (ea + nus * eb))
    (esb : sb = 2 * Gs / (1 - nus) * (eb + nus * ea)) :
    sa - sb = 2 * Gs * (ea - eb) := by
  subst esb esa eeb eea
  field_simp
  ring

/-- When both arrays have the density rstar = (fs − estar)/bp, with estar = Gl/(Ms·bp·hs), the driving force on a threading arm, mean stress times bp·hs, equals the line energy Gl. -/
theorem arm_force_vanishes_at_balanced_density (Gs hs fs bp Gl nus Ms estar rstar : ℝ) (hGs : 0 < Gs) (hhs : 0 < hs) (hfs : 0 < fs)
    (hbp : 0 < bp) (hGl : 0 < Gl) (hnus : 0 < nus) (hne : 1 - nus ≠ 0)
    (hne1 : Ms * bp * hs ≠ 0) (eMs : Ms = 2 * Gs * (1 + nus) / (1 - nus))
    (eestar : estar = Gl / (Ms * bp * hs)) (erstar : rstar = (fs - estar) / bp) :
    2 * Gs / (1 - nus) * (fs - bp * rstar + nus * (fs - bp * rstar)) * bp * hs = Gl := by
  subst erstar eestar eMs
  field_simp
  ring

/-- The prefactor of the logarithm in the line energy, divided by Ms·bs·cl, equals bs(1 − nus·cos²bet)/(8π(1 + nus)·cl). This is the length Ls, and it does not contain the shear modulus. -/
theorem residual_strain_length_independent_of_shear_modulus (Gs bs cl bet nus Ms : ℝ) (hGs : 0 < Gs) (hbs : 0 < bs) (hcl : 0 < cl) (hnus : 0 < nus)
    (hne : 1 - nus ≠ 0) (hne1 : Ms * bs * cl ≠ 0) (hne2 : 4 * π * (1 - nus) ≠ 0)
    (eMs : Ms = 2 * Gs * (1 + nus) / (1 - nus)) :
    Gs * bs ^ 2 * (1 - nus * (cos bet) ^ 2) / (4 * π * (1 - nus)) / (Ms * bs * cl) = bs * (1 - nus * (cos bet) ^ 2) / (8 * π * (1 + nus) * cl) := by
  subst eMs
  field_simp
  ring

/-- For positive reduced thickness t, the function ln(t)/t, to which the balanced strain is proportional, has the derivative (1 − ln t)/t². -/
theorem deriv_log_over_reduced_thickness (t : ℝ) (ht : 0 < t) :
    deriv (fun t ↦ log t / t) t = (1 - log t) / t ^ 2 := by
  have hder : HasDerivAt (fun t ↦ log t / t) _ t :=
    ((hasDerivAt_id' _).log (by positivity)).fun_div (hasDerivAt_id' _) (by positivity)
  rw [hder.deriv]
  field_simp

/-- The derivative of the total energy per unit area, Uel + Gl·(r1 + r2), with respect to r1 is minus the net force sa·bp·hs − Gl on a threading arm of array 1. -/
theorem energy_deriv_first_density_eq_neg_arm_force (Gs hs fs r1 r2 bp Gl nus ea eb sa : ℝ) (hGs : 0 < Gs) (hhs : 0 < hs) (hfs : 0 < fs)
    (hr1 : 0 < r1) (hr2 : 0 < r2) (hbp : 0 < bp) (hGl : 0 < Gl) (hnus : 0 < nus)
    (hne : 1 - nus ≠ 0) (eea : ea = fs - bp * r1) (eeb : eb = fs - bp * r2)
    (esa : sa = 2 * Gs / (1 - nus) * (ea + nus * eb)) :
    deriv (fun r1 ↦ Gs * hs / (1 - nus) * ((fs - bp * r1) ^ 2 + (fs - bp * r2) ^ 2 + 2 * nus * (fs - bp * r1) * (fs - bp * r2)) + Gl * (r1 + r2)) r1 = -(sa * bp * hs - Gl) := by
  subst esa eeb eea
  have hder : HasDerivAt (fun r1 ↦ Gs * hs / (1 - nus) * ((fs - bp * r1) ^ 2 + (fs - bp * r2) ^ 2 + 2 * nus * (fs - bp * r1) * (fs - bp * r2)) + Gl * (r1 + r2)) _ r1 :=
    (((((((hasDerivAt_id' _).const_mul bp).const_sub fs).fun_pow 2).add_const ((fs - bp * r2) ^ 2)).fun_add (((((hasDerivAt_id' _).const_mul bp).const_sub fs).const_mul (2 * nus)).mul_const (fs - bp * r2))).const_mul (Gs * hs / (1 - nus))).fun_add (((hasDerivAt_id' _).add_const r2).const_mul Gl)
  rw [hder.deriv]
  ring

/-- The derivative of the total energy per unit area, Uel + Gl·(r1 + r2), with respect to r2 is minus the net force sb·bp·hs − Gl on a threading arm of array 2. -/
theorem energy_deriv_second_density_eq_neg_arm_force (Gs hs fs r1 r2 bp Gl nus ea eb sb : ℝ) (hGs : 0 < Gs) (hhs : 0 < hs) (hfs : 0 < fs)
    (hr1 : 0 < r1) (hr2 : 0 < r2) (hbp : 0 < bp) (hGl : 0 < Gl) (hnus : 0 < nus)
    (hne : 1 - nus ≠ 0) (eea : ea = fs - bp * r1) (eeb : eb = fs - bp * r2)
    (esb : sb = 2 * Gs / (1 - nus) * (eb + nus * ea)) :
    deriv (fun r2 ↦ Gs * hs / (1 - nus) * ((fs - bp * r1) ^ 2 + (fs - bp * r2) ^ 2 + 2 * nus * (fs - bp * r1) * (fs - bp * r2)) + Gl * (r1 + r2)) r2 = -(sb * bp * hs - Gl) := by
  subst esb eeb eea
  have hder : HasDerivAt (fun r2 ↦ Gs * hs / (1 - nus) * ((fs - bp * r1) ^ 2 + (fs - bp * r2) ^ 2 + 2 * nus * (fs - bp * r1) * (fs - bp * r2)) + Gl * (r1 + r2)) _ r2 :=
    (((((((hasDerivAt_id' _).const_mul bp).const_sub fs).fun_pow 2).const_add ((fs - bp * r1) ^ 2)).fun_add ((((hasDerivAt_id' _).const_mul bp).const_sub fs).const_mul (2 * nus * (fs - bp * r1)))).const_mul (Gs * hs / (1 - nus))).fun_add (((hasDerivAt_id' _).const_add r1).const_mul Gl)
  rw [hder.deriv]
  ring

/-- The derivative of the balanced strain Ls·ln(al·hs/bs)/hs with respect to the thickness hs is −Ls·(ln(al·hs/bs) − 1)/hs². -/
theorem deriv_residual_strain_wrt_thickness (bs hs al Ls : ℝ) (hbs : 0 < bs) (hhs : 0 < hs) (hal : 0 < al) (hLs : 0 < Ls) :
    deriv (fun hs ↦ Ls * log (al * hs / bs) / hs) hs = (-Ls) * (log (al * hs / bs) - 1) / hs ^ 2 := by
  have hder : HasDerivAt (fun hs ↦ Ls * log (al * hs / bs) / hs) _ hs :=
    (((((hasDerivAt_id' _).const_mul al).div_const bs).log (by positivity)).const_mul Ls).fun_div (hasDerivAt_id' _) (by positivity)
  rw [hder.deriv]
  field_simp
  ring

/-- The total energy per unit area of the dislocation-free layer, less that of the layer with both densities equal to rstar, is Ms·hs·(fs − estar)². -/
theorem energy_released_by_relaxation (Gs hs fs bp Gl nus Ms estar rstar : ℝ) (hGs : 0 < Gs) (hhs : 0 < hs) (hfs : 0 < fs)
    (hbp : 0 < bp) (hGl : 0 < Gl) (hnus : 0 < nus) (hne : 1 - nus ≠ 0)
    (hne1 : Ms * bp * hs ≠ 0) (eMs : Ms = 2 * Gs * (1 + nus) / (1 - nus))
    (eestar : estar = Gl / (Ms * bp * hs)) (erstar : rstar = (fs - estar) / bp) :
    Gs * hs / (1 - nus) * ((fs - bp * 0) ^ 2 + (fs - bp * 0) ^ 2 + 2 * nus * (fs - bp * 0) * (fs - bp * 0)) + Gl * (0 + 0) - (Gs * hs / (1 - nus) * ((fs - bp * rstar) ^ 2 + (fs - bp * rstar) ^ 2 + 2 * nus * (fs - bp * rstar) * (fs - bp * rstar)) + Gl * (rstar + rstar)) = Ms * hs * (fs - estar) ^ 2 := by
  subst erstar eestar eMs
  field_simp
  ring

/-- The thickness times the relaxed strain fs − estar, namely fs·hs − Ls·ln(al·hs/bs), has the derivative fs − Ls/hs with respect to the thickness hs. -/
theorem deriv_thickness_times_relaxed_strain (bs hs fs al Ls : ℝ) (hbs : 0 < bs) (hhs : 0 < hs) (hfs : 0 < fs) (hal : 0 < al)
    (hLs : 0 < Ls) :
    deriv (fun hs ↦ fs * hs - Ls * log (al * hs / bs)) hs = fs - Ls / hs := by
  have hder : HasDerivAt (fun hs ↦ fs * hs - Ls * log (al * hs / bs)) _ hs :=
    ((hasDerivAt_id' _).const_mul fs).fun_sub (((((hasDerivAt_id' _).const_mul al).div_const bs).log (by positivity)).const_mul Ls)
  rw [hder.deriv]
  field_simp

end ResidualStrainOfAnEpitaxialLayer
